import Mathlib

/-!
# Electromigration lifetime and melting temperature

In a metal line, atoms jump a length a along the line, at the rate w in each direction when no force acts; x is an atom's displacement from its starting point, taken positive. A current adds a weak, uniform force that makes the atoms drift, and the line fails when the void at its blocked end reaches a given length. The activation energy of the jumps is gs·k·ma, with k the Boltzmann constant, ma the melting temperature of the line and gs a dimensionless constant. At the absolute temperature ts the lifetime is then B·ts·exp(gs·ma/ts). The prefactor B does not depend on temperature at fixed force and is left out of the formulas. A second line with the same B and gs has the melting temperature rs·ma.
-/

open Real

namespace ElectromigrationLifetimeAndMeltingTemperature

/-- For an atom at a positive displacement x, jumps of length a in both directions, each at the rate w, change the squared displacement at the mean rate 2·w·a². -/
theorem squared_displacement_rate_of_symmetric_jumps (a w x : ℝ) (ha : 0 < a) (hw : 0 < w) (hx : 0 < x) :
    w * ((x + a) ^ 2 - x ^ 2) + w * ((x - a) ^ 2 - x ^ 2) = 2 * w * a ^ 2 := by
  ring

/-- The logarithm of the lifetime, taken without the prefactor B, has the derivative (ts − gs·ma)/ts² with respect to the temperature ts. -/
theorem deriv_log_lifetime_wrt_temperature (gs ts ma : ℝ) (hgs : 0 < gs) (hts : 0 < ts) (hma : 0 < ma) :
    deriv (fun ts ↦ log (ts * exp (gs * ma / ts))) ts = (ts - gs * ma) / ts ^ 2 := by
  have hder : HasDerivAt (fun ts ↦ log (ts * exp (gs * ma / ts))) _ ts :=
    ((hasDerivAt_id' _).fun_mul ((hasDerivAt_const _ (gs * ma)).fun_div (hasDerivAt_id' _) (by positivity)).exp).log (by positivity)
  rw [hder.deriv]
  field_simp
  ring

/-- If the second line is at the temperature rs·ts and the first at ts, so that both are at the same fraction of their melting temperatures, the lifetime of the second line is rs times that of the first. -/
theorem lifetime_ratio_at_same_fraction_of_melting_temperature (gs ts ma rs : ℝ) (hgs : 0 < gs) (hts : 0 < ts) (hma : 0 < ma) (hrs : 0 < rs) :
    rs * ts * exp (gs * rs * ma / (rs * ts)) / (ts * exp (gs * ma / ts)) = rs := by
  field_simp

end ElectromigrationLifetimeAndMeltingTemperature
